import Mathlib

/-!
# Silicon oxidation through a fixed nitrogen-rich barrier: growth exponent and sensitivities

Planar silicon oxidizes at fixed temperature and O₂ pressure p through oxide and a fixed nitrogen-rich barrier. Henry's law, quasi-steady Fickian diffusion, and first-order gas entry and interface reaction give y² + 2Ly = Bt for the oxide thickness y added in time t. Here B = 2DSp/N, with oxidant diffusivity D and solubility S in the oxide, and N the O₂ molecules consumed per oxide volume. L is the sum of four lengths: D/h and D/k (h, k: entry and reaction coefficients), the initial oxide thickness, and the barrier thickness times the oxide-to-barrier permeability ratio.

In the theorems, qq is Bt and th is Bt/L², so y/L = √(1+th) − 1. The variable lam is any one of the four lengths, Lr is the sum of the other three, and z is 1/lam. Thus y = √((Lr+lam)²+qq) − Lr − lam.
-/

open Real

namespace SiliconOxidationThroughAFixedNitrogen

/-- For th > 0, the local exponent of the scaled growth y/L = √(1 + th) − 1 with respect to the scaled time th is ∂ln(y/L)/∂ln th = (1 + 1/√(1 + th))/2. -/
theorem local_growth_exponent (th : ℝ) (hth : 0 < th) (hne : √(1 + th) - 1 ≠ 0) :
    th * deriv (fun th ↦ √(1 + th) - 1) th / (√(1 + th) - 1) = (1 + 1 / √(1 + th)) / 2 := by
  have hder : HasDerivAt (fun th ↦ √(1 + th) - 1) _ th :=
    (((hasDerivAt_id' _).const_add 1).sqrt (by positivity)).sub_const 1
  rw [hder.deriv]
  grind

/-- At fixed Lr and qq, the logarithmic sensitivity of the added thickness y to the length lam is ∂ln y/∂ln lam = −lam/√((Lr + lam)² + qq), where the denominator equals L + y. -/
theorem log_sensitivity_of_growth_to_one_length (Lr lam qq : ℝ) (hLr : 0 < Lr) (hlam : 0 < lam) (hqq : 0 < qq)
    (hne : √((Lr + lam) ^ 2 + qq) - Lr - lam ≠ 0) :
    lam * deriv (fun lam ↦ √((Lr + lam) ^ 2 + qq) - Lr - lam) lam / (√((Lr + lam) ^ 2 + qq) - Lr - lam) = (-lam) / √((Lr + lam) ^ 2 + qq) := by
  have hder : HasDerivAt (fun lam ↦ √((Lr + lam) ^ 2 + qq) - Lr - lam) _ lam :=
    ((((((hasDerivAt_id' _).const_add Lr).fun_pow 2).add_const qq).sqrt (by positivity)).sub_const Lr).fun_sub (hasDerivAt_id' _)
  rw [hder.deriv]
  field_simp
  ring

/-- At lam = 0, with Lr and qq fixed, the relative slope (∂y/∂lam)/y of the added thickness is −1/√(Lr² + qq). The denominator equals Lr plus the growth at lam = 0. -/
theorem relative_slope_of_growth_at_zero_length (Lr qq : ℝ) (hLr : 0 < Lr) (hqq : 0 < qq) (hne : √(Lr ^ 2 + qq) - Lr ≠ 0) :
    deriv (fun lam ↦ √((Lr + lam) ^ 2 + qq) - Lr - lam) 0 / (√(Lr ^ 2 + qq) - Lr) = (-1) / √(Lr ^ 2 + qq) := by
  have hder : HasDerivAt (fun lam ↦ √((Lr + lam) ^ 2 + qq) - Lr - lam) _ 0 :=
    ((((((hasDerivAt_id' _).const_add Lr).fun_pow 2).add_const qq).sqrt (by positivity)).sub_const Lr).fun_sub (hasDerivAt_id' _)
  rw [hder.deriv]
  field_simp
  ring

/-- The ratio of the added thickness y to its leading term qq/(2·lam) for large lam, written in z = 1/lam as 2/(√((1 + Lr·z)² + qq·z²) + 1 + Lr·z), has derivative −Lr with respect to z at z = 0. -/
theorem first_order_correction_for_dominant_length (Lr qq : ℝ) (hLr : 0 < Lr) (hqq : 0 < qq)
    (hne : √((1 + Lr * 0) ^ 2 + qq * 0 ^ 2) + 1 + Lr * 0 ≠ 0) :
    deriv (fun z ↦ 2 / (√((1 + Lr * z) ^ 2 + qq * z ^ 2) + 1 + Lr * z)) 0 = -Lr := by
  have hder : HasDerivAt (fun z ↦ 2 / (√((1 + Lr * z) ^ 2 + qq * z ^ 2) + 1 + Lr * z)) _ 0 :=
    (hasDerivAt_const _ 2).fun_div ((((((((hasDerivAt_id' _).const_mul Lr).const_add 1).fun_pow 2).fun_add (((hasDerivAt_id' _).fun_pow 2).const_mul qq)).sqrt (by positivity)).add_const 1).fun_add ((hasDerivAt_id' _).const_mul Lr)) (by positivity)
  rw [hder.deriv]
  simp
  ring

end SiliconOxidationThroughAFixedNitrogen
